import Mathlib

/-!
# Scaled rate equations of a microcavity laser

A model semiconductor microcavity laser has inversion Ns and mean photon number ns. With time τ, its rate equations are taken as premises: dNs/dτ = Ps − gs·Ns − cs·Ns·ns and dns/dτ = cs·Ns·(ns + 1) − ks·ns. Here Ps is the pump rate, gs the decay rate of the inversion, ks the cavity loss rate, and cs the emission rate into the mode per inverted emitter and per photon. All these quantities are positive. The dimensionless variables are x = cs·Ns/ks for the inversion and y = cs·ns/gs for the photon number, and the dimensionless parameters are β = cs/gs and p = cs·Ps/(ks·gs). The theorems rewrite the right-hand sides of the two rate equations in these terms.
-/

open Real

namespace ScaledRateEquationsOfAMicrocavity

/-- The right-hand side of the photon-number equation, multiplied by cs/(ks·gs), equals βx − (1 − x)y. -/
theorem scaled_photon_rate_in_dimensionless_variables (ks gs cs Ns ns : ℝ) (hks : 0 < ks) (hgs : 0 < gs) (hcs : 0 < cs) (hNs : 0 < Ns)
    (hns : 0 < ns) :
    cs / (ks * gs) * (cs * Ns * (ns + 1) - ks * ns) = cs / gs * (cs * Ns / ks) - (1 - cs * Ns / ks) * (cs * ns / gs) := by
  field_simp
  ring

/-- The right-hand side of the inversion equation, multiplied by cs/(ks·gs), equals p − x − xy. -/
theorem scaled_inversion_rate_in_dimensionless_variables (ks gs cs Ps Ns ns : ℝ) (hks : 0 < ks) (hgs : 0 < gs) (hcs : 0 < cs) (hPs : 0 < Ps)
    (hNs : 0 < Ns) (hns : 0 < ns) :
    cs / (ks * gs) * (Ps - gs * Ns - cs * Ns * ns) = cs * Ps / (ks * gs) - cs * Ns / ks - cs * Ns / ks * (cs * ns / gs) := by
  field_simp

end ScaledRateEquationsOfAMicrocavity
